import Mathlib

/-!
# Resistivity and thermal expansion of a thin metal line

A metal line of uniform cross-section carries a current. Its carriers are free electrons with density nn, effective mass ms, charge magnitude q and Fermi speed vf. The bulk mean free path is modelled as lam = l0/(tt + tt²), with l0 a length and tt a dimensionless temperature. Static defects and surfaces add the scattering rate vf·g to the bulk rate vf/lam, and tau is the inverse of the total rate. The Drude formula gives the resistivities rhob of the bulk and rhol of the line.

For thermal expansion, tt is instead the temperature difference from a reference temperature. There the line has length Ls, cross-sectional area As and resistivity rs. The resistivity is rs + bs·tt, with bs its temperature slope. The line expands freely and isotropically with linear expansion coefficient al, so its length is Ls·(1 + al·tt) and its area As·(1 + al·tt)².
-/

open Real

namespace ResistivityAndThermalExpansionOfA

/-- The resistivity of the line is the bulk resistivity plus a static part, which is the product of the bulk resistivity, the bulk mean free path and g. -/
theorem line_resistivity_eq_bulk_add_static (tt g l0 nn vf q ms lam rhob tau rhol : ℝ) (htt : 0 < tt) (hg : 0 < g) (hl0 : 0 < l0)
    (hnn : 0 < nn) (hvf : 0 < vf) (hq : 0 < q) (hms : 0 < ms)
    (elam : lam = l0 / (tt + tt ^ 2)) (erhob : rhob = ms * vf / (nn * q ^ 2 * lam))
    (etau : tau = 1 / (vf / lam + vf * g)) (erhol : rhol = ms / (nn * q ^ 2 * tau)) :
    rhol = rhob + rhob * lam * g := by
  subst erhol etau erhob elam
  field_simp

/-- At the reference temperature, the derivative of the resistance of the expanding line with respect to temperature is Ls/As times the difference between the resistivity slope bs and the product al·rs. -/
theorem deriv_resistance_with_thermal_expansion (Ls As al bs rs : ℝ) (hLs : 0 < Ls) (hAs : 0 < As) (hal : 0 < al) (hbs : 0 < bs)
    (hrs : 0 < rs) (hne : As * (1 + al * 0) ^ 2 ≠ 0) :
    deriv (fun tt ↦ (rs + bs * tt) * Ls * (1 + al * tt) / (As * (1 + al * tt) ^ 2)) 0 = Ls / As * (bs - al * rs) := by
  have hder : HasDerivAt (fun tt ↦ (rs + bs * tt) * Ls * (1 + al * tt) / (As * (1 + al * tt) ^ 2)) _ 0 :=
    (((((hasDerivAt_id' _).const_mul bs).const_add rs).mul_const Ls).fun_mul (((hasDerivAt_id' _).const_mul al).const_add 1)).fun_div (((((hasDerivAt_id' _).const_mul al).const_add 1).fun_pow 2).const_mul As) (by positivity)
  rw [hder.deriv]
  field_simp
  ring

end ResistivityAndThermalExpansionOfA
